import Mathlib

/-!
# Van der Waals attraction of two coated wafers: Hamaker constants and their effective value

Two wafers, each a substrate with a film of thickness t, face each other across a vacuum gap D, at zero temperature and without retardation. Each medium has one lossless resonance with angular frequency w and static susceptibility chi; at imaginary frequency i·xi its permittivity obeys ε−1 = chi·w²/(w²+xi²).

The following formulas are premises. For like media, adding pair attractions −C/r⁶ gives the Hamaker constant π²n²C, where C = (3ħ/2)(α/(4πε_vac))²·w/2 and chi = nα/ε_vac (number density n, polarizability α). The zero-point mode energy, to second order in the contrast (ε−1)/(ε+1), gives (3ħ/8)g²Ω/2, where g = chi/(chi+2) and Ω = w√(1+chi/2).

Boo, Bos and Bss are the film–film, film–substrate and substrate–substrate Hamaker constants. With v = t/D and E the energy per area, the effective Hamaker constant Av = −12πD²E is Boo + 2(Bos−Boo)/(1+v)² + (Bss−2Bos+Boo)/(1+2v)².
-/

open Real

namespace VanDerWaalsAttractionOfTwo

/-- In the pair-sum Hamaker constant of two like media, the factor π²·(3/2)·chi²/(4π)² that multiplies ħw/2 equals 3·chi²/32. -/
theorem pair_sum_hamaker_prefactor (chi : ℝ) (hchi : 0 < chi) :
    π ^ 2 * (3 / 2) / (4 * π) ^ 2 * chi ^ 2 = 3 * chi ^ 2 / 32 := by
  field_simp
  ring

/-- At imaginary frequency i·xi, the contrast (ε−1)/(ε+1) of a medium with one resonance equals g/(1+xi²/Ω²), with g = chi/(chi+2) and Ω² = w²(1+chi/2). -/
theorem contrast_at_imaginary_frequency (chi w xi : ℝ) (hchi : 0 < chi) (hw : 0 < w) (hxi : 0 < xi) :
    chi * w ^ 2 / (w ^ 2 + xi ^ 2) / (2 + chi * w ^ 2 / (w ^ 2 + xi ^ 2)) = chi / (chi + 2) / (1 + xi ^ 2 / (w ^ 2 * (1 + chi / 2))) := by
  field_simp
  ring

/-- For two like media with the same chi and w in both formulas, the pair-sum Hamaker constant divided by the one from the mode energy at second order in the contrast is (1+chi/2)^(3/2). -/
theorem pair_sum_to_mode_hamaker_ratio (chi w : ℝ) (hchi : 0 < chi) (hw : 0 < w) :
    3 / 32 * chi ^ 2 * w / 2 / (3 / 8 * (chi / (chi + 2)) ^ 2 * w * √(1 + chi / 2) / 2) = (√(1 + chi / 2)) ^ 3 := by
  grind

/-- Written in the ratio u = D/t = 1/v, the effective Hamaker constant Av equals Boo + 2(Bos−Boo)(u/(u+1))² + (Bss−2Bos+Boo)(u/(u+2))². -/
theorem effective_hamaker_in_gap_to_thickness_ratio (v Boo Bos Bss Av : ℝ) (hv : 0 < v) (hBoo : 0 < Boo) (hBos : 0 < Bos) (hBss : 0 < Bss)
    (eAv : Av = Boo + 2 * (Bos - Boo) / (1 + v) ^ 2 + (Bss - 2 * Bos + Boo) / (1 + 2 * v) ^ 2) :
    Boo + 2 * (Bos - Boo) * (1 / v / (1 / v + 1)) ^ 2 + (Bss - 2 * Bos + Boo) * (1 / v / (1 / v + 2)) ^ 2 = Av := by
  subst eAv
  field_simp

/-- The expression for the effective Hamaker constant in terms of D/t, evaluated at D/t = 0, equals the film–film constant Boo. -/
theorem effective_hamaker_at_zero_gap_ratio_eq_film (Boo Bos Bss : ℝ) (hBoo : 0 < Boo) (hBos : 0 < Bos) (hBss : 0 < Bss) :
    Boo + 2 * (Bos - Boo) * (0 / (0 + 1)) ^ 2 + (Bss - 2 * Bos + Boo) * (0 / (0 + 2)) ^ 2 = Boo := by
  ring

/-- The expression for the effective Hamaker constant in terms of t/D, evaluated at t/D = 0, equals the substrate–substrate constant Bss. -/
theorem effective_hamaker_at_zero_thickness_ratio_eq_substrate (Boo Bos Bss : ℝ) (hBoo : 0 < Boo) (hBos : 0 < Bos) (hBss : 0 < Bss)
    (hne : (1 + 0) ^ 2 ≠ 0) (hne1 : (1 + 2 * 0) ^ 2 ≠ 0) :
    Boo + 2 * (Bos - Boo) / (1 + 0) ^ 2 + (Bss - 2 * Bos + Boo) / (1 + 2 * 0) ^ 2 = Bss := by
  ring

end VanDerWaalsAttractionOfTwo
